import Mathlib

/-!
# Specific-heat jump of a two-gap superconductor: quasiparticle entropy and variance of the squared gap

A clean, weak-coupling, spin-singlet superconductor is treated in mean-field theory at zero field. Its quasiparticles are independent fermions of energy E at temperature T. With x = E/(k_BT), their occupation is 1/(eˣ + 1), and the entropy per k state, in units of k_B, is 2[ln(1 + e⁻ˣ) + x/(eˣ + 1)].

The specific-heat jump at T_c, divided by the normal-state electronic specific heat there, is the one-gap value 12/(7ζ(3)) times ⟨Ω²⟩²/⟨Ω⁴⟩. Here Ω is the gap profile near T_c, and ⟨…⟩ is the Fermi-surface average weighted by density of states. For two bands with isotropic gaps, p is the density-of-states fraction of band 1, 1 − p is that of band 2, and q = Ω₂/Ω₁ is the gap ratio. With Ω₁ = 1, ⟨Ω²⟩ = p + (1 − p)q² and ⟨Ω⁴⟩ = p + (1 − p)q⁴.
-/

open Real

namespace SpecificHeatJumpOfATwo

/-- For positive reduced energy x = E/(k_BT), the x-derivative of the quasiparticle entropy per k state, in units of k_B, equals 2x times the x-derivative of the Fermi occupation. -/
theorem entropy_deriv_eq_two_mul_reduced_energy_mul_occupation_deriv (x : ℝ) (hx : 0 < x) :
    deriv (fun x ↦ 2 * (log (1 + exp (-x)) + x / (exp x + 1))) x = 2 * x * deriv (fun x ↦ 1 / (exp x + 1)) x := by
  have hder1 : HasDerivAt (fun x ↦ 2 * (log (1 + exp (-x)) + x / (exp x + 1))) _ x :=
    ((((hasDerivAt_id' _).fun_neg.exp.const_add 1).log (by positivity)).fun_add ((hasDerivAt_id' _).fun_div ((hasDerivAt_id' _).exp.add_const 1) (by positivity))).const_mul 2
  have hder2 : HasDerivAt (fun x ↦ 1 / (exp x + 1)) _ x :=
    (hasDerivAt_const _ 1).fun_div ((hasDerivAt_id' _).exp.add_const 1) (by positivity)
  rw [hder1.deriv, hder2.deriv]
  simp only [Real.exp_add, Real.exp_sub, Real.exp_neg]
  field_simp
  ring

/-- For two isotropic gaps with Ω₁ = 1, positive gap ratio q and positive band-1 fraction p, the variance ⟨Ω⁴⟩ − ⟨Ω²⟩² of the squared gap profile equals p(1 − p)(1 − q²)². -/
theorem two_band_variance_of_squared_gap (q p : ℝ) (hq : 0 < q) (hp : 0 < p) :
    p + (1 - p) * q ^ 4 - (p + (1 - p) * q ^ 2) ^ 2 = p * (1 - p) * (1 - q ^ 2) ^ 2 := by
  ring

end SpecificHeatJumpOfATwo
